import Mathlib

/-!
# Brownian and shear collision rate constants for equal spheres

Equal spheres of radius a are suspended in a liquid of viscosity v, in uniform simple shear at rate g; q is the thermal energy kT. Singlets stick at every contact, without barrier or hydrodynamic interaction, forming inert doublets. Each rate constant is defined as the singlet loss rate divided by the squared singlet density.

In Brownian motion, a partner diffuses with relative diffusivity 2q/(6πva) and is absorbed at centre distance 2a. Its steady density at centre distance r, divided by the density far away, is 1 − 2a/r. For shear, straight paths give the rate constant 32ga³/3, taken here as given.

The Brownian constant kb and shear constant ks are assumed to add. The singlet number density is n0 initially and n1 at time t. All these quantities are positive.
-/

open Real

namespace BrownianAndShearCollisionRateConstants

/-- For the steady profile 1 − 2a/r and relative diffusivity 2q/(6πva), the inward diffusive flow through a sphere of radius r, divided by the density far away, equals 8q/(3v). This Brownian rate constant depends on neither r nor a. -/
theorem brownian_rate_constant_from_steady_profile (a q v r : ℝ) (ha : 0 < a) (hq : 0 < q) (hv : 0 < v) (hr : 0 < r) :
    4 * π * r ^ 2 * (2 * q / (6 * π * v * a)) * deriv (fun r ↦ 1 - 2 * a / r) r = 8 * q / (3 * v) := by
  have hder : HasDerivAt (fun r ↦ 1 - 2 * a / r) _ r :=
    ((hasDerivAt_const _ (2 * a)).fun_div (hasDerivAt_id' _) (by positivity)).const_sub 1
  rw [hder.deriv]
  field_simp
  ring

/-- The shear rate constant 32ga³/3 divided by the Brownian rate constant 8q/(3v) equals 4vga³/q. -/
theorem shear_to_brownian_rate_constant_ratio (a g q v : ℝ) (ha : 0 < a) (hg : 0 < g) (hq : 0 < q) (hv : 0 < v) :
    32 * g * a ^ 3 / 3 / (8 * q / (3 * v)) = 4 * v * g * a ^ 3 / q := by
  field_simp
  ring

/-- At every time t > 0, the singlet density n1 = n0/(1 + (kb + ks)·n0·t) satisfies the rate equation dn1/dt = −(kb + ks)·n1². -/
theorem singlet_density_satisfies_second_order_rate_law (kb ks n0 t n1 : ℝ) (hkb : 0 < kb) (hks : 0 < ks) (hn0 : 0 < n0) (ht : 0 < t)
    (en1 : n1 = n0 / (1 + (kb + ks) * n0 * t)) :
    deriv (fun t ↦ n0 / (1 + (kb + ks) * n0 * t)) t = (-(kb + ks)) * n1 ^ 2 := by
  subst en1
  have hder : HasDerivAt (fun t ↦ n0 / (1 + (kb + ks) * n0 * t)) _ t :=
    (hasDerivAt_const _ n0).fun_div (((hasDerivAt_id' _).const_mul ((kb + ks) * n0)).const_add 1) (by positivity)
  rw [hder.deriv]
  field_simp
  ring

end BrownianAndShearCollisionRateConstants
